import Mathlib

/-!
# Vapour dosing from a headspace refilled by evaporation

A liquid's ideal vapour is dosed through a valve from a well-mixed headspace of volume V. At temperature T the saturated number density is n_s = p/(kT), where ln(p/p°) = S/R − H/(RT), with constant molar enthalpy H and standard entropy S of vaporisation. With hv = H/R and sv = S/R, ln n_s equals sv − hv/T − ln T plus a constant.

During a dose, at constant temperature, the headspace density n starts at n_s. Per unit time, the valve removes Cn molecules and a tube of negligible volume supplies K(n_s − n) from the liquid. With x = n/n_s, kap = K/C and time t rescaled to s = Ct/V, the balance reads dx/ds = −x + kap(1 − x). The first-order coefficient x1 is defined by x ≈ exp(−s) + kap·x1.
-/

open Real

namespace VapourDosingFromAHeadspaceRefilled

/-- For positive T, hv and sv, the logarithm of the saturated number density, written up to an additive constant as sv − hv/T − ln T, has derivative (hv/T − 1)/T with respect to T. -/
theorem log_saturated_density_temperature_derivative (T hv sv : ℝ) (hT : 0 < T) (hhv : 0 < hv) (hsv : 0 < sv) :
    deriv (fun T ↦ sv - hv / T - log T) T = (hv / T - 1) / T := by
  have hder : HasDerivAt (fun T ↦ sv - hv / T - log T) _ T :=
    (((hasDerivAt_const _ hv).fun_div (hasDerivAt_id' _) (by positivity)).const_sub sv).fun_sub ((hasDerivAt_id' _).log (by positivity))
  rw [hder.deriv]
  ring

/-- For s > 0, the coefficient x1 = 1 − (1 + s)exp(−s) satisfies dx1/ds = −x1 + 1 − exp(−s), the headspace balance at first order in kap. -/
theorem first_order_correction_satisfies_rate_equation (s x1 : ℝ) (hs : 0 < s) (ex1 : x1 = 1 - (1 + s) * exp (-s)) :
    deriv (fun s ↦ 1 - (1 + s) * exp (-s)) s = (-x1) + 1 - exp (-s) := by
  subst ex1
  have hder : HasDerivAt (fun s ↦ 1 - (1 + s) * exp (-s)) _ s :=
    (((hasDerivAt_id' _).const_add 1).fun_mul (hasDerivAt_id' _).fun_neg.exp).const_sub 1
  rw [hder.deriv]
  ring

/-- For s > 0 and kap > 0, the relative headspace density x = (kap + exp(−(1 + kap)s))/(1 + kap) satisfies the balance dx/ds = −x + kap(1 − x) between outflow through the valve and refill through the tube. -/
theorem relative_density_satisfies_headspace_balance (s kap x : ℝ) (hs : 0 < s) (hkap : 0 < kap)
    (ex : x = (kap + exp ((-(1 + kap)) * s)) / (1 + kap)) :
    deriv (fun s ↦ (kap + exp ((-(1 + kap)) * s)) / (1 + kap)) s = (-x) + kap * (1 - x) := by
  subst ex
  have hder : HasDerivAt (fun s ↦ (kap + exp ((-(1 + kap)) * s)) / (1 + kap)) _ s :=
    (((hasDerivAt_id' _).const_mul (-(1 + kap))).exp.const_add kap).div_const (1 + kap)
  rw [hder.deriv]
  field_simp
  ring

end VapourDosingFromAHeadspaceRefilled
